import Mathlib

/-!
# Radial moments of a one-electron atom: algebra of the Kramers–Pasternack recursion

An electron is bound nonrelativistically to a point charge Z, in reduced-mass atomic units, with principal quantum number n, orbital quantum number l and L = l(l+1). For k > −(2l+1), its radial moments obey the Kramers–Pasternack recursion

(k+1)(Z²/n²)⟨rᵏ⟩ − (2k+1)Z⟨rᵏ⁻¹⟩ + (k/4)[(2l+1)² − k²]⟨rᵏ⁻²⟩ = 0.

Its derivation has the boundary term

B = rᵏ⁺¹ρ″ − (k+1)rᵏρ′ + k(k+1)rᵏ⁻¹ρ − 4rᵏ⁺¹fρ,

where f = L/r² − 2Z/r + Z²/n², primes mean d/dr, and the radial probability density ρ behaves as C²r^(2l+2) near the origin, with normalisation constant C.

Q1, Q2, Q3, Ra and Rb stand for ⟨r⁻¹⟩, ⟨r⁻²⟩, ⟨r⁻³⟩, ⟨r⟩ and ⟨r²⟩, and Vr for the variance of r. Their closed forms enter as hypotheses. Circular states have l = n − 1. The theorems are algebraic identities, with Z, n, l and k positive reals.
-/

open Real

namespace RadialMomentsOfAOneElectron

/-- The leading coefficients of the four terms of B at the origin, with the common factor C²r^(k+2l+1) taken out, add up to k(k − 2l − 1). -/
theorem boundary_term_leading_coefficient (l k L : ℝ) (hl : 0 < l) (hk : 0 < k) (eL : L = l * (l + 1)) :
    (2 * l + 2) * (2 * l + 1) - (k + 1) * (2 * l + 2) + k * (k + 1) - 4 * L = k * (k - 2 * l - 1) := by
  subst eL
  ring

/-- The closed forms ⟨r⁻¹⟩ = Z/n² and ⟨r⟩ = (3n² − L)/(2Z) satisfy the recursion at k = 1: 2(Z²/n²)⟨r⟩ + L⟨r⁻¹⟩ = 3Z. -/
theorem mean_radius_satisfies_recursion_at_k_one (Z n l L Q1 Ra : ℝ) (hZ : 0 < Z) (hn : 0 < n) (hl : 0 < l) (eL : L = l * (l + 1))
    (eQ1 : Q1 = Z / n ^ 2) (eRa : Ra = (3 * n ^ 2 - L) / (2 * Z)) :
    2 * Z ^ 2 / n ^ 2 * Ra + L * Q1 = 3 * Z := by
  subst eRa eQ1 eL
  field_simp
  ring

/-- The closed forms ⟨r⟩ = (3n² − L)/(2Z) and ⟨r²⟩ = n²(5n² + 1 − 3L)/(2Z²) satisfy the recursion at k = 2: 3(Z²/n²)⟨r²⟩ + 2L − 3/2 = 5Z⟨r⟩. -/
theorem mean_square_radius_satisfies_recursion_at_k_two (Z n l L Ra Rb : ℝ) (hZ : 0 < Z) (hn : 0 < n) (hl : 0 < l) (eL : L = l * (l + 1))
    (eRa : Ra = (3 * n ^ 2 - L) / (2 * Z))
    (eRb : Rb = n ^ 2 * (5 * n ^ 2 + 1 - 3 * L) / (2 * Z ^ 2)) :
    3 * Z ^ 2 / n ^ 2 * Rb + 2 * L - 3 / 2 = 5 * Z * Ra := by
  subst eRb eRa eL
  field_simp
  ring

/-- For l > 0, the closed forms ⟨r⁻²⟩ = Z²/[n³(l + ½)] and ⟨r⁻³⟩ = Z³/[n³l(l + ½)(l + 1)] satisfy the recursion at k = −1: Z⟨r⁻²⟩ = L⟨r⁻³⟩. -/
theorem inverse_cube_moment_satisfies_recursion_at_k_minus_one (Z n l L Q2 Q3 : ℝ) (hZ : 0 < Z) (hn : 0 < n) (hl : 0 < l) (eL : L = l * (l + 1))
    (eQ2 : Q2 = Z ^ 2 / (n ^ 3 * (l + 1 / 2)))
    (eQ3 : Q3 = Z ^ 3 / (n ^ 3 * l * (l + 1 / 2) * (l + 1))) :
    Z * Q2 = L * Q3 := by
  subst eQ3 eQ2 eL
  field_simp

/-- With the closed forms of ⟨r⟩ and ⟨r²⟩, the radial variance ⟨r²⟩ − ⟨r⟩² equals [n²(n² + 2) − L²]/(4Z²). -/
theorem radial_variance_from_closed_form_moments (Z n l L Ra Rb Vr : ℝ) (hZ : 0 < Z) (hn : 0 < n) (hl : 0 < l) (eL : L = l * (l + 1))
    (eRa : Ra = (3 * n ^ 2 - L) / (2 * Z))
    (eRb : Rb = n ^ 2 * (5 * n ^ 2 + 1 - 3 * L) / (2 * Z ^ 2))
    (eVr : Vr = (n ^ 2 * (n ^ 2 + 2) - L ^ 2) / (4 * Z ^ 2)) :
    Rb - Ra ^ 2 = Vr := by
  subst eVr eRb eRa eL
  ring

/-- At l = n − 1, the expression (3n² − L)/(2Z) for the mean radius reduces to n(2n + 1)/(2Z). -/
theorem mean_radius_formula_for_circular_state (Z n : ℝ) (hZ : 0 < Z) (hn : 0 < n) :
    (3 * n ^ 2 - (n - 1) * (n - 1 + 1)) / (2 * Z) = n * (2 * n + 1) / (2 * Z) := by
  ring

/-- At l = n − 1, the expression [n²(n² + 2) − L²]/(4Z²) for the radial variance reduces to n²(2n + 1)/(4Z²). -/
theorem radial_variance_formula_for_circular_state (Z n : ℝ) (hZ : 0 < Z) (hn : 0 < n) :
    (n ^ 2 * (n ^ 2 + 2) - ((n - 1) * (n - 1 + 1)) ^ 2) / (4 * Z ^ 2) = n ^ 2 * (2 * n + 1) / (4 * Z ^ 2) := by
  ring

/-- The identity (k+1)(2n + k) + k(2n − 1 − k) = 2n(2k + 1) holds. Its three terms are those of the recursion for a circular state, with a common factor removed and the middle term moved to the right. -/
theorem circular_state_recursion_terms_balance (n k : ℝ) (hn : 0 < n) (hk : 0 < k) :
    (k + 1) * (2 * n + k) + k * (2 * n - 1 - k) = 2 * n * (2 * k + 1) := by
  ring

end RadialMomentsOfAOneElectron
